import Mathlib

/-!
# Continuum limit and zero-energy wall state in the Su–Schrieffer–Heeger chain

In the Su–Schrieffer–Heeger model of trans-polyacetylene, non-interacting electrons hop between neighbouring sites of a chain with alternating bonds. The hopping amplitudes to the right and left of an even site are t₀ + Δ/2 and t₀ − Δ/2. Near the middle of the band, the wave function is described by smooth envelopes, f on even and g on odd sites. The position along the chain is x.

In the first theorem energies are in units of t₀ and the unit of length is chosen so that g = sin x; b is the site spacing and b·y is Δ.

In the second, a wall joins the two patterns of alternation: prof is Δ at x, d > 0 is the value Δ approaches far to the right of the wall, and w is 2t₀ times the site spacing. A zero-energy state with f = 0 requires w·g′ + Δ·g = 0, with the derivative taken in x.
-/

open Real

namespace ContinuumLimitAndZeroEnergyWall

/-- For the odd-site envelope sin x, the hopping terms at an even site have the derivative −2 cos x − y sin x with respect to b at b = 0. -/
theorem first_order_hopping_terms_for_sine_envelope (x y : ℝ) (hx : 0 < x) (hy : 0 < y) :
    deriv (fun b ↦ (-(1 + b * y / 2)) * sin (x + b) + (1 - b * y / 2) * sin (x - b)) 0 = (-2) * cos x - y * sin x := by
  have hder : HasDerivAt (fun b ↦ (-(1 + b * y / 2)) * sin (x + b) + (1 - b * y / 2) * sin (x - b)) _ 0 :=
    (((((hasDerivAt_id' _).mul_const y).div_const 2).const_add 1).fun_neg.fun_mul ((hasDerivAt_id' _).const_add x).sin).fun_add (((((hasDerivAt_id' _).mul_const y).div_const 2).const_sub 1).fun_mul ((hasDerivAt_id' _).const_sub x).sin)
  rw [hder.deriv]
  ring

/-- For the wall profile d·tanh(d·x/w), the envelope 1/cosh(d·x/w) satisfies the zero-energy equation at every x > 0. -/
theorem sech_solves_zero_energy_equation_for_tanh_wall (x w d prof : ℝ) (hx : 0 < x) (hw : 0 < w) (hd : 0 < d)
    (eprof : prof = d * tanh (d * x / w)) :
    w * deriv (fun x ↦ 1 / cosh (d * x / w)) x + prof / cosh (d * x / w) = 0 := by
  subst eprof
  have hder : HasDerivAt (fun x ↦ 1 / cosh (d * x / w)) _ x :=
    (hasDerivAt_const _ 1).fun_div (((hasDerivAt_id' _).const_mul d).div_const w).cosh (by positivity)
  rw [hder.deriv]
  simp only [Real.sinh_eq, Real.cosh_eq, Real.tanh_eq_sinh_div_cosh]
  field_simp
  ring

end ContinuumLimitAndZeroEnergyWall
